import Mathlib

/-!
# Exchange splitting of a hydrogenic donor pair: surface flux factor and scaling

Two hydrogenic donors in silicon, each with one electron, are modelled with a single valley, isotropic mass, constant permittivity and no magnetic field. Their triplet–singlet splitting J follows from a flux through the surface z1 = z2, where z1 and z2 are the electrons' axial coordinates. In Bohr-radius units the donors sit at −b and +b, and gax = exp(−(z1 + b) − (b − z2)) is the unnormalised product of their orbitals on the axis between them. The flux carries a factor −2, a factor √2 from the surface element, and the normal derivative (∂/∂z1 − ∂/∂z2)/√2.

For separation Rv, effective Bohr radius av and permittivity epv, the Herring–Flicker formula, taken as given at leading order in large Rv/av, makes J a positive constant times (Rv/av)^(5/2)·exp(−2Rv/av)/(epv·av). The constant drops out of logarithmic derivatives. The radius and permittivity are treated as independent, with the mass adjusting accordingly.
-/

open Real

namespace ExchangeSplittingOfAHydrogenicDonor

/-- For positive b, z1 and z2, the normal derivative of the axial orbital product gax, multiplied by the flux factor −2 and the surface-element factor √2, equals 4·gax. -/
theorem normal_derivative_factor_of_axial_orbital_product (b z1 z2 gax : ℝ) (hb : 0 < b) (hz1 : 0 < z1) (hz2 : 0 < z2)
    (egax : gax = exp ((-(z1 + b)) - (b - z2))) :
    (-2) * √2 * (deriv (fun z1 ↦ exp ((-(z1 + b)) - (b - z2))) z1 - deriv (fun z2 ↦ exp ((-(z1 + b)) - (b - z2))) z2) / √2 = 4 * gax := by
  subst egax
  have hder1 : HasDerivAt (fun z1 ↦ exp ((-(z1 + b)) - (b - z2))) _ z1 :=
    (((hasDerivAt_id' _).add_const b).fun_neg.sub_const (b - z2)).exp
  have hder2 : HasDerivAt (fun z2 ↦ exp ((-(z1 + b)) - (b - z2))) _ z2 :=
    (((hasDerivAt_id' _).const_sub b).const_sub (-(z1 + b))).exp
  rw [hder1.deriv, hder2.deriv]
  field_simp
  ring

/-- At fixed separation and Bohr radius, the logarithmic slope of the Herring–Flicker exchange with respect to the permittivity, ∂ ln J/∂ ln epv, is −1. -/
theorem exchange_log_slope_in_permittivity_at_fixed_radius_eq_neg_one (Rv av epv : ℝ) (hRv : 0 < Rv) (hav : 0 < av) (hepv : 0 < epv) :
    epv * deriv (fun epv ↦ log ((√(Rv / av)) ^ 5 * exp ((-2) * Rv / av) / (epv * av))) epv = -1 := by
  have hder : HasDerivAt (fun epv ↦ log ((√(Rv / av)) ^ 5 * exp ((-2) * Rv / av) / (epv * av))) _ epv :=
    ((hasDerivAt_const _ ((√(Rv / av)) ^ 5 * exp ((-2) * Rv / av))).fun_div ((hasDerivAt_id' _).mul_const av) (by positivity)).log (by positivity)
  rw [hder.deriv]
  field_simp
  ring

/-- At fixed permittivity, the logarithmic slopes of the Herring–Flicker exchange with respect to the separation and to the Bohr radius add up to −1: ∂ ln J/∂ ln Rv + ∂ ln J/∂ ln av = −1. -/
theorem exchange_log_slopes_in_separation_and_radius_sum_to_neg_one (Rv av epv : ℝ) (hRv : 0 < Rv) (hav : 0 < av) (hepv : 0 < epv) :
    Rv * deriv (fun Rv ↦ log ((√(Rv / av)) ^ 5 * exp ((-2) * Rv / av) / (epv * av))) Rv + av * deriv (fun av ↦ log ((√(Rv / av)) ^ 5 * exp ((-2) * Rv / av) / (epv * av))) av = -1 := by
  have hder1 : HasDerivAt (fun Rv ↦ log ((√(Rv / av)) ^ 5 * exp ((-2) * Rv / av) / (epv * av))) _ Rv :=
    ((((((hasDerivAt_id' _).div_const av).sqrt (by positivity)).fun_pow 5).fun_mul (((hasDerivAt_id' _).const_mul (-2)).div_const av).exp).div_const (epv * av)).log (by positivity)
  have hder2 : HasDerivAt (fun av ↦ log ((√(Rv / av)) ^ 5 * exp ((-2) * Rv / av) / (epv * av))) _ av :=
    ((((((hasDerivAt_const _ Rv).fun_div (hasDerivAt_id' _) (by positivity)).sqrt (by positivity)).fun_pow 5).fun_mul ((hasDerivAt_const _ ((-2) * Rv)).fun_div (hasDerivAt_id' _) (by positivity)).exp).fun_div ((hasDerivAt_id' _).const_mul epv) (by positivity)).log (by positivity)
  rw [hder1.deriv, hder2.deriv]
  field_simp
  ring

end ExchangeSplittingOfAHydrogenicDonor
